import Mathlib

/-!
# Etching of a wafer under mixed diffusion and reaction control

An etchant with diffusivity D diffuses quasi-steadily to a wafer through a stagnant liquid film of thickness d. The film's flat outer boundary is held at the bath concentration Cb. The surface consumes etchant by a first-order reaction with rate constant k, and each mole consumed removes a volume Om of solid. The height z is measured from the mean surface into the liquid.

Above a flat surface the concentration is cs + G·z, with surface concentration cs = Cb/(1 + k·d/D) and gradient G = k·cs/D. The flux is j0 = Cb/(1/k + d/D) and the etch speed is Vs = Om·j0.

A small surface ripple a·cos(q·x) has amplitude a and wavenumber q, with x the lateral position. To first order in a, it adds B·sinh(q·(d − z))·cos(q·x) to the concentration, where B = −k·G·a/(k·sinh(q·d) + D·q·cosh(q·d)). These expressions are taken as given.
-/

open Real

namespace EtchingOfAWaferUnderMixed

/-- Above a flat surface, the diffusive flux D·G equals j0, the bath concentration divided by the sum of the reaction resistance 1/k and the film resistance d/D. -/
theorem diffusive_flux_eq_series_resistance_flux (d k D Cb cs G j0 : ℝ) (hd : 0 < d) (hk : 0 < k) (hD : 0 < D) (hCb : 0 < Cb)
    (ecs : cs = Cb / (1 + k * d / D)) (eG : G = k * cs / D) (ej0 : j0 = Cb / (1 / k + d / D)) :
    D * G = j0 := by
  subst ej0 eG ecs
  field_simp

/-- The linear concentration profile above a flat surface takes the bath value Cb at the outer boundary z = d. -/
theorem flat_profile_eq_bath_concentration_at_outer_boundary (d k D Cb cs G : ℝ) (hd : 0 < d) (hk : 0 < k) (hD : 0 < D) (hCb : 0 < Cb)
    (ecs : cs = Cb / (1 + k * d / D)) (eG : G = k * cs / D) :
    cs + G * d = Cb := by
  subst eG ecs
  field_simp

/-- The first-order concentration above a rippled surface, cs + G·z + B·sinh(q·(d − z))·cos(q·x), takes the bath value Cb at the outer boundary z = d. -/
theorem rippled_profile_eq_bath_concentration_at_outer_boundary (x a q d k D Cb : ℝ) (hx : 0 < x) (ha : 0 < a) (hq : 0 < q) (hd : 0 < d) (hk : 0 < k)
    (hD : 0 < D) (hCb : 0 < Cb) :
    Cb / (1 + k * d / D) + k * (Cb / (1 + k * d / D)) / D * d + (-k) * (k * (Cb / (1 + k * d / D)) / D) * a / (k * sinh (q * d) + D * q * cosh (q * d)) * sinh (q * (d - d)) * cos (q * x) = Cb := by
  simp only [Real.sinh_eq, Real.cosh_eq, Real.tanh_eq_sinh_div_cosh]
  field_simp
  ring

/-- Minus the derivative of the flat-surface etch speed with respect to the film thickness d equals Vs/(d + D/k). -/
theorem neg_deriv_etch_speed_wrt_film_thickness (d k D Cb Om j0 Vs : ℝ) (hd : 0 < d) (hk : 0 < k) (hD : 0 < D) (hCb : 0 < Cb)
    (hOm : 0 < Om) (ej0 : j0 = Cb / (1 / k + d / D)) (eVs : Vs = Om * j0) :
    -deriv (fun d ↦ Om * (Cb / (1 / k + d / D))) d = Vs / (d + D / k) := by
  subst eVs ej0
  have hder : HasDerivAt (fun d ↦ Om * (Cb / (1 / k + d / D))) _ d :=
    ((hasDerivAt_const _ Cb).fun_div (((hasDerivAt_id' _).div_const D).const_add (1 / k)) (by positivity)).const_mul Om
  rw [hder.deriv]
  field_simp
  ring

end EtchingOfAWaferUnderMixed
